import Mathlib

/-!
# A pancake void at a solder contact: current crowding, vacancy capture and tip speed

A flat void of fixed thickness grows between a solder bump and its under-bump metal (UBM). A constant current I flows along the UBM into the intact contact (length cc, width W). Electromigration removes interface atoms (volume Ω each, total volume q per unit time and width), leaving vacancies that diffuse (coefficient Dv) to the absorbing tip or vanish at sinks (lifetime τ). Their profile is steady unless stated otherwise.

x is the distance ahead of the tip; ell = √(Dv·τ) is the capture length; lam = √(gs·hs) is the crowding length, with hs the UBM thickness and gs the specific contact resistance divided by the UBM resistivity. jf is the current density entering the solder divided by I/W; etaf is the fraction of vacancies reaching the tip. Ps = V·ell/(2·Dv), with V the tip speed.
-/

open Real

namespace APancakeVoidAtASolder

/-- The UBM current per unit width in units of I/W, sinh((cc − x)/lam)/sinh(cc/lam), equals 1 at the tip x = 0. -/
theorem sheet_current_profile_eq_one_at_tip (cc lam : ℝ) (hcc : 0 < cc) (hlam : 0 < lam) :
    sinh ((cc - 0) / lam) / sinh (cc / lam) = 1 := by
  field_simp
  ring

/-- Minus the x-derivative of the UBM current per unit width, in units of I/W, equals the current density profile jf = cosh((cc − x)/lam)/(lam·sinh(cc/lam)). -/
theorem neg_deriv_sheet_current_eq_current_density (x cc lam jf : ℝ) (hx : 0 < x) (hcc : 0 < cc) (hlam : 0 < lam)
    (ejf : jf = cosh ((cc - x) / lam) / (lam * sinh (cc / lam))) :
    -deriv (fun x ↦ sinh ((cc - x) / lam) / sinh (cc / lam)) x = jf := by
  subst ejf
  have hder : HasDerivAt (fun x ↦ sinh ((cc - x) / lam) / sinh (cc / lam)) _ x :=
    (((hasDerivAt_id' _).const_sub cc).div_const lam).sinh.div_const (sinh (cc / lam))
  rw [hder.deriv]
  ring

/-- At the tip x = 0, the current density profile divided by I/W equals 1/(lam·tanh(cc/lam)). -/
theorem current_density_at_tip (cc lam : ℝ) (hcc : 0 < cc) (hlam : 0 < lam) :
    cosh ((cc - 0) / lam) / (lam * sinh (cc / lam)) = 1 / (lam * tanh (cc / lam)) := by
  simp only [Real.sinh_eq, Real.cosh_eq, Real.tanh_eq_sinh_div_cosh]
  field_simp
  ring

/-- The expression for the excess vacancies per unit area, divided by q/Ω, vanishes at the tip x = 0. The equation is written with 1 added to both sides. -/
theorem vacancy_profile_vanishes_at_tip (cc lam ell Dv : ℝ) (hcc : 0 < cc) (hlam : 0 < lam) (hell : 0 < ell) (hDv : 0 < Dv)
    (hne : Dv * (ell ^ 2 - lam ^ 2) * sinh (cc / lam) ≠ 0) :
    1 + lam * ell ^ 2 * (cosh (cc / lam) * (cosh ((cc - 0) / ell) / cosh (cc / ell)) - cosh ((cc - 0) / lam)) / (Dv * (ell ^ 2 - lam ^ 2) * sinh (cc / lam)) = 1 := by
  field_simp
  ring

/-- The expression for the excess vacancies per unit area, divided by q/Ω, has zero x-derivative at the far edge x = cc. The equation is written with 1 added to both sides. -/
theorem vacancy_profile_has_zero_slope_at_far_edge (cc lam ell Dv : ℝ) (hcc : 0 < cc) (hlam : 0 < lam) (hell : 0 < ell) (hDv : 0 < Dv)
    (hne : Dv * (ell ^ 2 - lam ^ 2) * sinh (cc / lam) ≠ 0) :
    1 + deriv (fun x ↦ lam * ell ^ 2 * (cosh (cc / lam) * (cosh ((cc - x) / ell) / cosh (cc / ell)) - cosh ((cc - x) / lam)) / (Dv * (ell ^ 2 - lam ^ 2) * sinh (cc / lam))) cc = 1 := by
  have hder : HasDerivAt (fun x ↦ lam * ell ^ 2 * (cosh (cc / lam) * (cosh ((cc - x) / ell) / cosh (cc / ell)) - cosh ((cc - x) / lam)) / (Dv * (ell ^ 2 - lam ^ 2) * sinh (cc / lam))) _ cc :=
    (((((((hasDerivAt_id' _).const_sub cc).div_const ell).cosh.div_const (cosh (cc / ell))).const_mul (cosh (cc / lam))).fun_sub (((hasDerivAt_id' _).const_sub cc).div_const lam).cosh).const_mul (lam * ell ^ 2)).div_const (Dv * (ell ^ 2 - lam ^ 2) * sinh (cc / lam))
  rw [hder.deriv]
  norm_num

/-- The fraction of the vacancies formed at x that reach the tip, cosh((cc − x)/ell)/cosh(cc/ell), equals 1 at x = 0. -/
theorem capture_fraction_eq_one_at_tip (cc ell : ℝ) (hcc : 0 < cc) (hell : 0 < ell) :
    cosh ((cc - 0) / ell) / cosh (cc / ell) = 1 := by
  field_simp
  ring

/-- For ell ≠ lam, the collected fraction etaf = ell·(ell − lam·tanh(cc/ell)/tanh(cc/lam))/(ell² − lam²) minus its long-contact value ell/(lam + ell) equals lam·ell·(1 − tanh(cc/ell)/tanh(cc/lam))/(ell² − lam²). -/
theorem collected_fraction_minus_long_contact_value (cc lam ell etaf : ℝ) (hcc : 0 < cc) (hlam : 0 < lam) (hell : 0 < ell)
    (hne : ell ^ 2 - lam ^ 2 ≠ 0)
    (eetaf : etaf = ell * (ell - lam * tanh (cc / ell) / tanh (cc / lam)) / (ell ^ 2 - lam ^ 2)) :
    etaf - ell / (lam + ell) = lam * ell * (1 - tanh (cc / ell) / tanh (cc / lam)) / (ell ^ 2 - lam ^ 2) := by
  subst eetaf
  field_simp
  ring

/-- The long-contact collected fraction ell/(lam + ell), with lam = √(gs·hs), has logarithmic derivative −lam/(2·(lam + ell)) with respect to ln hs, where hs is the UBM thickness. -/
theorem log_deriv_long_contact_fraction_wrt_ubm_thickness (ell hs gs : ℝ) (hell : 0 < ell) (hhs : 0 < hs) (hgs : 0 < gs) :
    hs * deriv (fun hs ↦ log (ell / (√(gs * hs) + ell))) hs = (-√(gs * hs)) / (2 * (√(gs * hs) + ell)) := by
  have hder : HasDerivAt (fun hs ↦ log (ell / (√(gs * hs) + ell))) _ hs :=
    ((hasDerivAt_const _ ell).fun_div ((((hasDerivAt_id' _).const_mul gs).sqrt (by positivity)).add_const ell) (by positivity)).log (by positivity)
  rw [hder.deriv]
  field_simp
  rw [Real.sq_sqrt (by positivity)]
  ring

/-- The ratio of the long-contact speed with the tip's motion included to the speed with it neglected, (1/lam + 1/ell)/(1/lam + (√(1 + Ps²) − Ps)/ell), has derivative lam/(lam + ell) with respect to Ps at Ps = 0. -/
theorem first_order_coefficient_of_tip_motion_correction (lam ell : ℝ) (hlam : 0 < lam) (hell : 0 < ell)
    (hne : 1 / lam + (√(1 + 0 ^ 2) - 0) / ell ≠ 0) :
    deriv (fun Ps ↦ (1 / lam + 1 / ell) / (1 / lam + (√(1 + Ps ^ 2) - Ps) / ell)) 0 = lam / (lam + ell) := by
  have hder : HasDerivAt (fun Ps ↦ (1 / lam + 1 / ell) / (1 / lam + (√(1 + Ps ^ 2) - Ps) / ell)) _ 0 :=
    (hasDerivAt_const _ (1 / lam + 1 / ell)).fun_div (((((((hasDerivAt_id' _).fun_pow 2).const_add 1).sqrt (by positivity)).fun_sub (hasDerivAt_id' _)).div_const ell).const_add (1 / lam)) (by positivity)
  rw [hder.deriv]
  field_simp
  ring

end APancakeVoidAtASolder
